import Mathlib

/-!
# Yield of two lithographic hot spots that share a focus error

A chip works when neither of its two hot spots, focus-sensitive lines of its layout, fails. Both spots share one random focus error. At a given focus they fail independently, each with the same probability p. In the two-state model, focus is good with probability 1 − q and bad with probability q, and p equals p0 in the good state and p1 in the bad state. The comments write P = (1 − q)·p0 + q·p1 for the mean failure probability of a spot, and C = q(1 − q)(p1 − p0)². If each spot drew its own independent focus error, the yield would be (1 − P)². In the last theorem, u stands for a spot's survival probability 1 − p at a given focus, and m for its average over focus, 1 − P. The theorems are algebraic identities, stated for positive real variables.
-/

open Real

namespace YieldOfTwoLithographicHotSpots

/-- The yield of two spots with shared focus, averaged over the good and bad states, equals the independent-focus yield (1 − P)² plus C = q(1 − q)(p1 − p0)². -/
theorem two_spot_yield_eq_independent_yield_add_excess (q p0 p1 : ℝ) (hq : 0 < q) (hp0 : 0 < p0) (hp1 : 0 < p1) :
    (1 - q) * (1 - p0) ^ 2 + q * (1 - p1) ^ 2 = (1 - ((1 - q) * p0 + q * p1)) ^ 2 + q * (1 - q) * (p1 - p0) ^ 2 := by
  ring

/-- The variance of the failure probability over the two focus states, its mean square minus P², equals C. -/
theorem failure_probability_variance_eq_excess (q p0 p1 : ℝ) (hq : 0 < q) (hp0 : 0 < p0) (hp1 : 0 < p1) :
    (1 - q) * p0 ^ 2 + q * p1 ^ 2 - ((1 - q) * p0 + q * p1) ^ 2 = q * (1 - q) * (p1 - p0) ^ 2 := by
  ring

/-- With shared focus, the probability that exactly one of the two spots fails equals the independent-focus value 2P(1 − P) minus 2C. -/
theorem exactly_one_failure_eq_independent_sub_twice_variance (q p0 p1 : ℝ) (hq : 0 < q) (hp0 : 0 < p0) (hp1 : 0 < p1) :
    (1 - q) * 2 * p0 * (1 - p0) + q * 2 * p1 * (1 - p1) = 2 * ((1 - q) * p0 + q * p1) * (1 - ((1 - q) * p0 + q * p1)) - 2 * q * (1 - q) * (p1 - p0) ^ 2 := by
  ring

/-- The two-spot survival probability u² at a given focus, minus its tangent line m² + 2m(u − m) at m, equals the squared deviation (u − m)². -/
theorem squared_survival_sub_tangent_eq_squared_deviation (u m : ℝ) (hu : 0 < u) (hm : 0 < m) :
    u ^ 2 - m ^ 2 - 2 * m * (u - m) = (u - m) ^ 2 := by
  ring

end YieldOfTwoLithographicHotSpots
